import Mathlib

/-!
# Surface shear stress in Marangoni and buoyancy return flows

A shallow melt layer of depth H and constant dynamic viscosity m lies on a solid floor, with a flat free surface above. A uniform horizontal temperature gradient of magnitude G drives a steady, laminar flow whose velocity is horizontal, depends only on the height z above the floor, and counts as positive toward the cold side. The melt sticks to the floor, and no net volume crosses a vertical section. The density is constant except in the weight, where it falls linearly with temperature.

The surface tension γ also falls linearly with temperature T, and t = |dγ/dT|·G is the resulting Marangoni stress on the surface, directed toward the cold side. The buoyancy drive is B = ρgβG, with density ρ, gravitational acceleration g and volume expansion coefficient β. The velocity profiles for each drive acting alone are given explicitly.
-/

open Real

namespace SurfaceShearStressInMarangoniAnd

/-- For the given velocity profile of the flow driven by Marangoni stress alone, the viscous shear stress at the free surface equals the Marangoni stress t. -/
theorem marangoni_surface_shear_stress_eq_t (H m t : ℝ) (hH : 0 < H) (hm : 0 < m) (ht : 0 < t) :
    m * deriv (fun z ↦ t * H / (4 * m) * (3 * (z / H) ^ 2 - 2 * z / H)) H = t := by
  have hder : HasDerivAt (fun z ↦ t * H / (4 * m) * (3 * (z / H) ^ 2 - 2 * z / H)) _ H :=
    (((((hasDerivAt_id' _).div_const H).fun_pow 2).const_mul 3).fun_sub (((hasDerivAt_id' _).const_mul 2).div_const H)).const_mul (t * H / (4 * m))
  rw [hder.deriv]
  field_simp
  ring

/-- For the given velocity profile of the flow driven by buoyancy alone, the viscous shear stress at the free surface is zero. -/
theorem buoyancy_surface_shear_stress_eq_zero (H m B : ℝ) (hH : 0 < H) (hm : 0 < m) (hB : 0 < B) :
    m * deriv (fun z ↦ B * H ^ 3 / (48 * m) * ((-8) * (z / H) ^ 3 + 15 * (z / H) ^ 2 - 6 * z / H)) H = 0 := by
  have hder : HasDerivAt (fun z ↦ B * H ^ 3 / (48 * m) * ((-8) * (z / H) ^ 3 + 15 * (z / H) ^ 2 - 6 * z / H)) _ H :=
    ((((((hasDerivAt_id' _).div_const H).fun_pow 3).const_mul (-8)).fun_add ((((hasDerivAt_id' _).div_const H).fun_pow 2).const_mul 15)).fun_sub (((hasDerivAt_id' _).const_mul 6).div_const H)).const_mul (B * H ^ 3 / (48 * m))
  rw [hder.deriv]
  field_simp
  ring

end SurfaceShearStressInMarangoniAnd
